import Mathlib

/-!
# Silica coating on the wall of an oxygen discharge

Oxygen atoms are produced at a constant rate in a discharge and lost only at the wall, a fraction y of which is coated with silica and the rest bare metal. Silica grows on the bare part at a rate proportional to the atom density (linear growth) or its square (quadratic growth), and is removed at a rate proportional to y.

r is the loss probability per impact on metal divided by that on silica, and sg = r − 1. d is the atoms' loss frequency divided by its value for a fully coated wall. Let g be the production rate per volume divided by the fully coated loss frequency and by the atom density that keeps half the wall coated. In a steady state, F1 is g for linear growth and F2 is g² for quadratic growth. Q1 and Q2 are factors in their slopes. For sg > 8, q = √(1 − 8/sg), and Q2 vanishes at y = (3 ± q)/4.
-/

open Real

namespace SilicaCoatingOnTheWallOf

/-- The scaled loss frequency 1 + sg·(1 − y) is the mean of the loss contrast r and 1, weighted by the bare and coated fractions of the wall. -/
theorem loss_frequency_eq_weighted_mean (y r sg d : ℝ) (hy : 0 < y) (hr : 0 < r) (esg : sg = r - 1) (ed : d = 1 + sg * (1 - y)) :
    d = r * (1 - y) + y := by
  subst ed esg
  ring

/-- For linear growth, the derivative of the steady-state scaled production rate F1 with respect to the coated fraction y, at fixed r, is F1·Q1/(y(1 − y)d) with Q1 = 1 + sg·(1 − y)². -/
theorem deriv_production_rate_linear_growth (y r sg d F1 Q1 : ℝ) (hy : 0 < y) (hr : 0 < r) (hne : 1 - y ≠ 0)
    (hne1 : y * (1 - y) * d ≠ 0) (esg : sg = r - 1) (ed : d = 1 + sg * (1 - y))
    (eF1 : F1 = y * d / (1 - y)) (eQ1 : Q1 = 1 + sg * (1 - y) ^ 2) :
    deriv (fun y ↦ y * (1 + (r - 1) * (1 - y)) / (1 - y)) y = F1 * Q1 / (y * (1 - y) * d) := by
  subst eQ1 eF1 ed esg
  have hder : HasDerivAt (fun y ↦ y * (1 + (r - 1) * (1 - y)) / (1 - y)) _ y :=
    ((hasDerivAt_id' _).fun_mul ((((hasDerivAt_id' _).const_sub 1).const_mul (r - 1)).const_add 1)).fun_div ((hasDerivAt_id' _).const_sub 1) hne
  rw [hder.deriv]
  grind

/-- For quadratic growth, the derivative of the squared steady-state scaled production rate F2 with respect to the coated fraction y, at fixed r, is F2·Q2/(y(1 − y)d) with Q2 = 1 + sg·(1 − y)(1 − 2y). -/
theorem deriv_sq_production_rate_quadratic_growth (y r sg d F2 Q2 : ℝ) (hy : 0 < y) (hr : 0 < r) (hne : 1 - y ≠ 0)
    (hne1 : y * (1 - y) * d ≠ 0) (esg : sg = r - 1) (ed : d = 1 + sg * (1 - y))
    (eF2 : F2 = y * d ^ 2 / (1 - y)) (eQ2 : Q2 = 1 + sg * (1 - y) * (1 - 2 * y)) :
    deriv (fun y ↦ y * (1 + (r - 1) * (1 - y)) ^ 2 / (1 - y)) y = F2 * Q2 / (y * (1 - y) * d) := by
  subst eQ2 eF2 ed esg
  have hder : HasDerivAt (fun y ↦ y * (1 + (r - 1) * (1 - y)) ^ 2 / (1 - y)) _ y :=
    ((hasDerivAt_id' _).fun_mul (((((hasDerivAt_id' _).const_sub 1).const_mul (r - 1)).const_add 1).fun_pow 2)).fun_div ((hasDerivAt_id' _).const_sub 1) hne
  rw [hder.deriv]
  field_simp
  ring

/-- The slope factor Q2 for quadratic growth equals 1 − sg/8 plus 2·sg times the square of y − 3/4. -/
theorem slope_factor_quadratic_growth_complete_square (y r sg Q2 : ℝ) (hy : 0 < y) (hr : 0 < r) (esg : sg = r - 1)
    (eQ2 : Q2 = 1 + sg * (1 - y) * (1 - 2 * y)) :
    Q2 = 1 - sg / 8 + 2 * sg * (y - 3 / 4) ^ 2 := by
  subst eQ2 esg
  ring

/-- For quadratic growth with loss contrast r = 1 + 8/(1 − q²), the squared scaled production rate at the coated fraction y = (3 + q)/4 is (3 + q)³/((1 − q)(1 + q)²). -/
theorem sq_production_rate_at_upper_coated_fraction (q : ℝ) (hq : 0 < q) (hne : 1 - (3 + q) / 4 ≠ 0) (hne1 : 1 - q ^ 2 ≠ 0)
    (hne2 : (1 - q) * (1 + q) ^ 2 ≠ 0) :
    (3 + q) / 4 * (1 + (1 + 8 / (1 - q ^ 2) - 1) * (1 - (3 + q) / 4)) ^ 2 / (1 - (3 + q) / 4) = (3 + q) ^ 3 / ((1 - q) * (1 + q) ^ 2) := by
  field_simp
  ring

/-- For quadratic growth with loss contrast r = 1 + 8/(1 − q²), the squared scaled production rate at the coated fraction y = (3 − q)/4 is (3 − q)³/((1 + q)(1 − q)²). -/
theorem sq_production_rate_at_lower_coated_fraction (q : ℝ) (hq : 0 < q) (hne : 1 - (3 - q) / 4 ≠ 0) (hne1 : 1 - q ^ 2 ≠ 0)
    (hne2 : (1 + q) * (1 - q) ^ 2 ≠ 0) :
    (3 - q) / 4 * (1 + (1 + 8 / (1 - q ^ 2) - 1) * (1 - (3 - q) / 4)) ^ 2 / (1 - (3 - q) / 4) = (3 - q) ^ 3 / ((1 + q) * (1 - q) ^ 2) := by
  grind

end SilicaCoatingOnTheWallOf
